import Mathlib

/-!
# Time-reversible extended-Lagrangian integration of the electronic density matrix

At fixed nuclei, an auxiliary density matrix P is drawn towards a density matrix D by the Lagrangian term −(μω²/2) Tr(D−P)². The fictitious mass μ is written mass and the frequency ω is written w; x and d stand for one component of P and D. With time step δt and κ = ω²δt², the recursion is P(n+1) = 2P(n) − P(n−1) + κ(D(n) − P(n)). Here p0 stands for the component of P(n−1).

With D(n) obtained from three self-consistent-field cycles started at P(n), linearisation about the fixed point gives, for a stable mode, c(n+1) = 2cos θ·c(n) − c(n−1). Here c is the mode's deviation coefficient, cos θ = 1 − κ(1−λ³)/2, and λ is its single-cycle response eigenvalue. In this mode recursion, th is θ, and p0, p1, pnext are c(n−1), c(n), c(n+1).
-/

open Real

namespace TimeReversibleExtendedLagrangianIntegrationOf

/-- For positive x, d, w and mass, the derivative of the Lagrangian term −mass·w²(d − x)²/2 with respect to x, at fixed d, is the restoring force mass·w²(d − x). -/
theorem harmonic_term_derivative_is_restoring_force (x d w mass : ℝ) (hx : 0 < x) (hd : 0 < d) (hw : 0 < w) (hmass : 0 < mass) :
    deriv (fun x ↦ (-mass) * w ^ 2 * (d - x) ^ 2 / 2) x = mass * w ^ 2 * (d - x) := by
  have hder : HasDerivAt (fun x ↦ (-mass) * w ^ 2 * (d - x) ^ 2 / 2) _ x :=
    ((((hasDerivAt_id' _).const_sub d).fun_pow 2).const_mul ((-mass) * w ^ 2)).div_const 2
  rw [hder.deriv]
  ring

/-- For positive th, p0 and p1, one step pnext = 2cos(th)·p1 − p0 of the mode recursion leaves the quadratic form u² − 2cos(th)·u·v + v² unchanged: it has the same value at (u, v) = (pnext, p1) as at (p1, p0). -/
theorem quadratic_form_conserved_over_one_step (th p0 p1 pnext : ℝ) (hth : 0 < th) (hp0 : 0 < p0) (hp1 : 0 < p1)
    (epnext : pnext = 2 * cos th * p1 - p0) :
    pnext ^ 2 - 2 * cos th * pnext * p1 + p1 ^ 2 = p1 ^ 2 - 2 * cos th * p1 * p0 + p0 ^ 2 := by
  subst epnext
  ring

/-- For positive x, d and p0, the explicit terms in the current density component x cancel in the update with κ = 2, leaving 2d − p0, where p0 is the component at the previous step. -/
theorem update_simplifies_at_kappa_two (x d p0 : ℝ) (hx : 0 < x) (hd : 0 < d) (hp0 : 0 < p0) :
    2 * x - p0 + 2 * (d - x) = 2 * d - p0 := by
  ring

end TimeReversibleExtendedLagrangianIntegrationOf
